import Mathlib

/-!
# Mass balance for Si₁₋ₓGeₓ growth with ideal and regular-solution alloys

A Si₁₋ₓGeₓ film grows from SiH₂Cl₂ and GeH₄ with excess HCl in H₂. Ideal gases with monomeric Si and Ge species, at constant total flow and fixed HCl and H₂ pressures, equilibrate with an unstrained surface of the deposited composition.

Here x is the Ge fraction, s and g are the Si and Ge feed pressures, and s0 and g0 are the total Si and Ge pressures over the pure solids. The regular solution has excess Gibbs energy Ω·x(1−x) per atom, and w = Ω/(k_B·T); the ideal alloy has w = 0. The activity coefficients are γ_Si = exp(w·x²) and γ_Ge = exp(w·(1−x)²). The deposited amounts, expressed as pressures, are Δ_Si = s−(1−x)·γ_Si·s0 and Δ_Ge = g−x·γ_Ge·g0. Mass balance requires the residual f = x·Δ_Si−(1−x)·Δ_Ge to vanish. Derivatives are with respect to x.
-/

open Real

namespace MassBalanceForSiGeGrowth

/-- With the regular-solution activity coefficients, the residual x·Δ_Si − (1−x)·Δ_Ge equals x(s + g) − g − x(1−x)(γ_Si·s0 − γ_Ge·g0). -/
theorem mass_balance_residual_regular_solution (x s g s0 g0 w : ℝ) (hx : 0 < x) (hs : 0 < s) (hg : 0 < g) (hs0 : 0 < s0) (hg0 : 0 < g0)
    (hw : 0 < w) :
    x * (s - (1 - x) * exp (w * x ^ 2) * s0) - (1 - x) * (g - x * exp (w * (1 - x) ^ 2) * g0) = x * (s + g) - g - x * (1 - x) * (s0 * exp (w * x ^ 2) - g0 * exp (w * (1 - x) ^ 2)) := by
  ring

/-- For the ideal alloy, w = 0, the mass-balance residual reduces to the polynomial (s0 − g0)x² + (g + s − s0 + g0)x − g. -/
theorem ideal_alloy_residual_eq_quadratic (x s g s0 g0 : ℝ) (hx : 0 < x) (hs : 0 < s) (hg : 0 < g) (hs0 : 0 < s0) (hg0 : 0 < g0) :
    x * (s + g) - g - x * (1 - x) * (s0 * exp (0 * x ^ 2) - g0 * exp (0 * (1 - x) ^ 2)) = (s0 - g0) * x ^ 2 + (g + s - s0 + g0) * x - g := by
  simp
  ring

/-- At x = 1, the ideal-alloy residual equals the Si feed pressure s. -/
theorem ideal_alloy_residual_at_pure_ge_eq_si_feed (s g s0 g0 : ℝ) (hs : 0 < s) (hg : 0 < g) (hs0 : 0 < s0) (hg0 : 0 < g0) :
    (s0 - g0) * 1 ^ 2 + (g + s - s0 + g0) * 1 - g = s := by
  ring

/-- In units of k_B·T, the excess chemical potential of Si, formed as the excess Gibbs energy w·x(1−x) minus x times its derivative with respect to x, equals w·x². -/
theorem si_excess_chemical_potential_regular_solution (x w : ℝ) (hx : 0 < x) (hw : 0 < w) :
    w * x * (1 - x) - x * deriv (fun x ↦ w * x * (1 - x)) x = w * x ^ 2 := by
  have hder : HasDerivAt (fun x ↦ w * x * (1 - x)) _ x :=
    ((hasDerivAt_id' _).const_mul w).fun_mul ((hasDerivAt_id' _).const_sub 1)
  rw [hder.deriv]
  ring

/-- In units of k_B·T, the excess chemical potential of Ge, formed as the excess Gibbs energy w·x(1−x) plus (1−x) times its derivative with respect to x, equals w·(1−x)². -/
theorem ge_excess_chemical_potential_regular_solution (x w : ℝ) (hx : 0 < x) (hw : 0 < w) :
    w * x * (1 - x) + (1 - x) * deriv (fun x ↦ w * x * (1 - x)) x = w * (1 - x) ^ 2 := by
  have hder : HasDerivAt (fun x ↦ w * x * (1 - x)) _ x :=
    ((hasDerivAt_id' _).const_mul w).fun_mul ((hasDerivAt_id' _).const_sub 1)
  rw [hder.deriv]
  ring

end MassBalanceForSiGeGrowth
